import Mathlib

/-!
# Thermal layer thickness and capillary parameter from Hsu's range of active cavities

A heated wall with cavities stands in subcooled liquid whose temperature falls linearly across a thermal layer of thickness d. W is the wall superheat and U the bulk subcooling. By Hsu's criterion, a cavity of mouth radius r holding a hemispherical embryo is active if the liquid superheat at height r, W − (W+U)r/d, reaches the needed superheat B/r. The capillary parameter B = 2σTsat/(ρv·hfg) (surface tension σ, saturation temperature Tsat, vapour density ρv, specific latent heat hfg) comes from the Young–Laplace law and the linearised Clapeyron relation. The smallest active radius p and the largest q give d = (W+U)(p+q)/W and B = Wpq/(p+q). The logarithmic sensitivity of X to a reading x is x·∂(ln X)/∂x, with the other readings fixed. In the first theorem, Tt is absolute temperature and Lh is latent heat divided by the vapour's gas constant. All variables are positive.
-/

open Real

namespace ThermalLayerThicknessAndCapillaryParameter

/-- For a saturation curve of the form P = exp(−Lh/Tt), the slope with respect to the temperature Tt equals (P/Tt)·Lh/Tt. -/
theorem slope_of_exponential_saturation_curve (Lh Tt : ℝ) (hLh : 0 < Lh) (hTt : 0 < Tt) :
    deriv (fun Tt ↦ exp ((-Lh) / Tt)) Tt = exp ((-Lh) / Tt) / Tt * Lh / Tt := by
  have hder : HasDerivAt (fun Tt ↦ exp ((-Lh) / Tt)) _ Tt :=
    ((hasDerivAt_const _ (-Lh)).fun_div (hasDerivAt_id' _) (by positivity)).exp
  rw [hder.deriv]
  ring

/-- With d = (W+U)(p+q)/W and B = Wpq/(p+q), the liquid superheat at the top of an embryo of radius p equals the needed superheat B/p. -/
theorem hsu_equality_at_smallest_radius (p q W U : ℝ) (hp : 0 < p) (hq : 0 < q) (hW : 0 < W) (hU : 0 < U) :
    W - (W + U) * p / ((W + U) * (p + q) / W) = W * p * q / (p + q) / p := by
  field_simp
  ring

/-- With the same d and B, the liquid superheat at the top of an embryo of radius q equals the needed superheat B/q. -/
theorem hsu_equality_at_largest_radius (p q W U : ℝ) (hp : 0 < p) (hq : 0 < q) (hW : 0 < W) (hU : 0 < U) :
    W - (W + U) * q / ((W + U) * (p + q) / W) = W * p * q / (p + q) / q := by
  field_simp
  ring

/-- The logarithmic sensitivity of the inferred capillary parameter B to the wall superheat W is 1. -/
theorem capillary_parameter_sensitivity_to_wall_superheat (p q W : ℝ) (hp : 0 < p) (hq : 0 < q) (hW : 0 < W) :
    W * deriv (fun W ↦ log (W * p * q / (p + q))) W = 1 := by
  have hder : HasDerivAt (fun W ↦ log (W * p * q / (p + q))) _ W :=
    ((((hasDerivAt_id' _).mul_const p).mul_const q).div_const (p + q)).log (by positivity)
  rw [hder.deriv]
  field_simp

/-- The logarithmic sensitivity of the inferred capillary parameter B to the smallest active radius p is q/(p+q). -/
theorem capillary_parameter_sensitivity_to_smallest_radius (p q W : ℝ) (hp : 0 < p) (hq : 0 < q) (hW : 0 < W) :
    p * deriv (fun p ↦ log (W * p * q / (p + q))) p = q / (p + q) := by
  have hder : HasDerivAt (fun p ↦ log (W * p * q / (p + q))) _ p :=
    ((((hasDerivAt_id' _).const_mul W).mul_const q).fun_div ((hasDerivAt_id' _).add_const q) (by positivity)).log (by positivity)
  rw [hder.deriv]
  field_simp
  ring

/-- The logarithmic sensitivity of the inferred capillary parameter B to the largest active radius q is p/(p+q). -/
theorem capillary_parameter_sensitivity_to_largest_radius (p q W : ℝ) (hp : 0 < p) (hq : 0 < q) (hW : 0 < W) :
    q * deriv (fun q ↦ log (W * p * q / (p + q))) q = p / (p + q) := by
  have hder : HasDerivAt (fun q ↦ log (W * p * q / (p + q))) _ q :=
    (((hasDerivAt_id' _).const_mul (W * p)).fun_div ((hasDerivAt_id' _).const_add p) (by positivity)).log (by positivity)
  rw [hder.deriv]
  field_simp
  ring

/-- The logarithmic sensitivity of the inferred layer thickness d to the smallest active radius p is p/(p+q). -/
theorem layer_thickness_sensitivity_to_smallest_radius (p q W U : ℝ) (hp : 0 < p) (hq : 0 < q) (hW : 0 < W) (hU : 0 < U) :
    p * deriv (fun p ↦ log ((W + U) * (p + q) / W)) p = p / (p + q) := by
  have hder : HasDerivAt (fun p ↦ log ((W + U) * (p + q) / W)) _ p :=
    ((((hasDerivAt_id' _).add_const q).const_mul (W + U)).div_const W).log (by positivity)
  rw [hder.deriv]
  field_simp

/-- The logarithmic sensitivity of the inferred layer thickness d to the largest active radius q is q/(p+q). -/
theorem layer_thickness_sensitivity_to_largest_radius (p q W U : ℝ) (hp : 0 < p) (hq : 0 < q) (hW : 0 < W) (hU : 0 < U) :
    q * deriv (fun q ↦ log ((W + U) * (p + q) / W)) q = q / (p + q) := by
  have hder : HasDerivAt (fun q ↦ log ((W + U) * (p + q) / W)) _ q :=
    ((((hasDerivAt_id' _).const_add p).const_mul (W + U)).div_const W).log (by positivity)
  rw [hder.deriv]
  field_simp

/-- The logarithmic sensitivity of the inferred layer thickness d to the bulk subcooling U is U/(W+U). -/
theorem layer_thickness_sensitivity_to_subcooling (p q W U : ℝ) (hp : 0 < p) (hq : 0 < q) (hW : 0 < W) (hU : 0 < U) :
    U * deriv (fun U ↦ log ((W + U) * (p + q) / W)) U = U / (W + U) := by
  have hder : HasDerivAt (fun U ↦ log ((W + U) * (p + q) / W)) _ U :=
    ((((hasDerivAt_id' _).const_add W).mul_const (p + q)).div_const W).log (by positivity)
  rw [hder.deriv]
  field_simp

/-- The logarithmic sensitivity of the inferred layer thickness d to the wall superheat W is −U/(W+U). -/
theorem layer_thickness_sensitivity_to_wall_superheat (p q W U : ℝ) (hp : 0 < p) (hq : 0 < q) (hW : 0 < W) (hU : 0 < U) :
    W * deriv (fun W ↦ log ((W + U) * (p + q) / W)) W = (-U) / (W + U) := by
  have hder : HasDerivAt (fun W ↦ log ((W + U) * (p + q) / W)) _ W :=
    ((((hasDerivAt_id' _).add_const U).mul_const (p + q)).fun_div (hasDerivAt_id' _) (by positivity)).log (by positivity)
  rw [hder.deriv]
  field_simp
  ring

end ThermalLayerThicknessAndCapillaryParameter
